import Mathlib

/-!
# Fluorine scavenging with hydrogen depletion in a CF₄ afterglow

In a CF₄ afterglow, injected hydrogen scavenges fluorine atoms (F + H₂ → HF + H, rate coefficient k_h), competing with reformation (CF₃ + F → CF₄). The gas is uniformly mixed at constant temperature and volume, nothing is resupplied, and recombination is omitted from the fluorine balance. With initial densities F₀ of F and H₀ of H₂, ph is F₀/H₀, s is the scaled time k_h·H₀·t, and fs is f = [F]/F₀ at s. The rate equations give df/ds = −f + ph·f·(1 − f), whose last term represents hydrogen depletion. f1 is the coefficient of ph in f = exp(−s) + ph·f1 + O(ph²). For 0 < ph < 1, depletion raises the reformed fraction of CF₃ above its constant-H₂ value by a relative amount below ph/[2(1 − ph)]; tau is a tolerance for this relative excess.
-/

open Real

namespace FluorineScavengingWithHydrogenDepletionIn

/-- For s > 0 and ph > 0, wherever its denominator is nonzero, the scaled fluorine density f = (1 − ph)/(exp((1 − ph)·s) − ph) satisfies the rate equation with hydrogen depletion, df/ds = −f + ph·f·(1 − f). -/
theorem closed_form_solves_fluorine_rate_equation (s ph fs : ℝ) (hs : 0 < s) (hph : 0 < ph) (hne : exp ((1 - ph) * s) - ph ≠ 0)
    (efs : fs = (1 - ph) / (exp ((1 - ph) * s) - ph)) :
    deriv (fun s ↦ (1 - ph) / (exp ((1 - ph) * s) - ph)) s = (-fs) + ph * fs * (1 - fs) := by
  subst efs
  have hder : HasDerivAt (fun s ↦ (1 - ph) / (exp ((1 - ph) * s) - ph)) _ s :=
    (hasDerivAt_const _ (1 - ph)).fun_div (((hasDerivAt_id' _).const_mul (1 - ph)).exp.sub_const ph) hne
  rw [hder.deriv]
  field_simp
  ring

/-- For s > 0, the correction f1 = exp(−s)·(s − 1 + exp(−s)) to the scaled fluorine density satisfies the first-order equation df1/ds + f1 = exp(−s)·(1 − exp(−s)). -/
theorem depletion_correction_solves_first_order_equation (s f1 : ℝ) (hs : 0 < s) (ef1 : f1 = exp (-s) * (s - 1 + exp (-s))) :
    deriv (fun s ↦ exp (-s) * (s - 1 + exp (-s))) s + f1 = exp (-s) * (1 - exp (-s)) := by
  subst ef1
  have hder : HasDerivAt (fun s ↦ exp (-s) * (s - 1 + exp (-s))) _ s :=
    (hasDerivAt_id' _).fun_neg.exp.fun_mul (((hasDerivAt_id' _).sub_const 1).fun_add (hasDerivAt_id' _).fun_neg.exp)
  rw [hder.deriv]
  ring

/-- For tau > 0, at the hydrogen supply H₀/F₀ = 1 + 1/(2·tau), that is, at ph = 1/(1 + 1/(2·tau)), the bounding expression ph/[2(1 − ph)] equals tau. -/
theorem error_bound_equals_tolerance_at_hydrogen_ratio (tau : ℝ) (htau : 0 < tau) (hne : 2 * (1 - 1 / (1 + 1 / (2 * tau))) ≠ 0) :
    1 / (1 + 1 / (2 * tau)) / (2 * (1 - 1 / (1 + 1 / (2 * tau)))) = tau := by
  field_simp
  ring

end FluorineScavengingWithHydrogenDepletionIn
